import Mathlib

/-!
# Fowler–Nordheim current and the centroid of trapped oxide charge

An oxide film of thickness L and uniform permittivity lies between a metal gate and a silicon substrate. Fowler–Nordheim tunnelling drives a current density A1·Fi²·exp(−B1/Fi) through it, where Fi is the field magnitude at the injecting electrode and A1 and B1 are positive constants for that electrode.

Electrons are then trapped in the initially uncharged oxide, outside both tunnelling regions. For each current direction, the current density is the same before and after trapping. The magnitude of the oxide voltage rises by y1 for injection from the substrate and by y2 for injection from the gate. With the same trapped charge in both measurements, its centroid lies at the distance L·y1/(y1 + y2) from the gate.
-/

open Real

namespace FowlerNordheimCurrentAndTheCentroid

/-- The derivative of the Fowler–Nordheim current density with respect to the field magnitude at the injecting electrode is A1·(2·Fi + B1)·exp(−B1/Fi). -/
theorem deriv_fowler_nordheim_current_density (Fi A1 B1 : ℝ) (hFi : 0 < Fi) (hA1 : 0 < A1) (hB1 : 0 < B1) :
    deriv (fun Fi ↦ A1 * Fi ^ 2 * exp ((-B1) / Fi)) Fi = A1 * (2 * Fi + B1) * exp ((-B1) / Fi) := by
  have hder : HasDerivAt (fun Fi ↦ A1 * Fi ^ 2 * exp ((-B1) / Fi)) _ Fi :=
    (((hasDerivAt_id' _).fun_pow 2).const_mul A1).fun_mul ((hasDerivAt_const _ (-B1)).fun_div (hasDerivAt_id' _) (by positivity)).exp
  rw [hder.deriv]
  field_simp
  ring

/-- The derivative of the centroid's distance from the gate with respect to the substrate-injection voltage shift, at fixed gate-injection shift, is L·y2/(y1 + y2)². -/
theorem deriv_centroid_wrt_substrate_injection_shift (L y1 y2 : ℝ) (hL : 0 < L) (hy1 : 0 < y1) (hy2 : 0 < y2) :
    deriv (fun y1 ↦ L * y1 / (y1 + y2)) y1 = L * y2 / (y1 + y2) ^ 2 := by
  have hder : HasDerivAt (fun y1 ↦ L * y1 / (y1 + y2)) _ y1 :=
    ((hasDerivAt_id' _).const_mul L).fun_div ((hasDerivAt_id' _).add_const y2) (by positivity)
  rw [hder.deriv]
  ring

/-- The derivative of the centroid's distance from the gate with respect to the gate-injection voltage shift, at fixed substrate-injection shift, is −L·y1/(y1 + y2)². -/
theorem deriv_centroid_wrt_gate_injection_shift (L y1 y2 : ℝ) (hL : 0 < L) (hy1 : 0 < y1) (hy2 : 0 < y2) :
    deriv (fun y2 ↦ L * y1 / (y1 + y2)) y2 = (-L) * y1 / (y1 + y2) ^ 2 := by
  have hder : HasDerivAt (fun y2 ↦ L * y1 / (y1 + y2)) _ y2 :=
    (hasDerivAt_const _ (L * y1)).fun_div ((hasDerivAt_id' _).const_add y1) (by positivity)
  rw [hder.deriv]
  ring

end FowlerNordheimCurrentAndTheCentroid
